import Mathlib

/-!
# Solute term in the rapid solidification of a dilute Si-Bi alloy

A laser-melted layer of dilute Si-Bi solidifies with a flat front. The model takes a constant entropy of fusion, Raoult's law for Si, Henry's law for Bi, linear interface friction and no solute drag. The partition coefficient k is the mole fraction of Bi in the solid formed at the front divided by that in the liquid there, and q is its equilibrium value, taken as constant.

To first order, Bi adds R Tm Cl [1 − k + k ln(k/q)] to the free-energy change per mole of solid formed, where R is the gas constant, Tm the melting point of pure Si and Cl the mole fraction of Bi in the liquid at the front. The bracket is called the solute term here. It splits into 1 − k + k ln k, which is free of q, and k ln(1/q).
-/

open Real

namespace SoluteTermInTheRapidSolidification

/-- The q-free part of the solute term, 1 − k + k ln k, divided by the partition coefficient k, has the derivative (k − 1)/k² with respect to k. -/
theorem deriv_q_free_solute_term_div_partition_coefficient (k : ℝ) (hk : 0 < k) :
    deriv (fun k ↦ (1 - k + k * log k) / k) k = (k - 1) / k ^ 2 := by
  have hder : HasDerivAt (fun k ↦ (1 - k + k * log k) / k) _ k :=
    (((hasDerivAt_id' _).const_sub 1).fun_add ((hasDerivAt_id' _).fun_mul ((hasDerivAt_id' _).log (by positivity)))).fun_div (hasDerivAt_id' _) (by positivity)
  rw [hder.deriv]
  field_simp
  ring

/-- The derivative of the solute term with respect to the partition coefficient k, at a fixed equilibrium value q, is ln(k/q). -/
theorem deriv_solute_term_eq_log_partition_ratio (k q : ℝ) (hk : 0 < k) (hq : 0 < q) :
    deriv (fun k ↦ 1 - k + k * log (k / q)) k = log (k / q) := by
  have hder : HasDerivAt (fun k ↦ 1 - k + k * log (k / q)) _ k :=
    ((hasDerivAt_id' _).const_sub 1).fun_add ((hasDerivAt_id' _).fun_mul (((hasDerivAt_id' _).div_const q).log (by positivity)))
  rw [hder.deriv]
  field_simp
  ring

end SoluteTermInTheRapidSolidification
